import Mathlib

/-!
# The second virial coefficient of a square-well gas: temperature response and outer-radius form

A classical gas of identical molecules has a square-well pair potential: a hard core of diameter ss, surrounded by a well of depth ε reaching to the outer radius RR = (1 + ww)·ss. Thus ww is the well width in units of ss. TT is the temperature, ee = ε/k is the well depth divided by Boltzmann's constant, and xs = ee/TT. The second virial coefficient per molecule is taken as given:

B₂ = b0s·[1 − gs·(exp(xs) − 1)],

where b0s = 2π·ss³/3 is the hard-sphere value and gs = (1 + ww)³ − 1. The temperature response TT·∂B₂/∂TT equals the attractive term b0s·gs·(exp(xs) − 1) times h(xs), where h(yy) = yy/(1 − exp(−yy)) and yy stands for any positive value of xs. The quantities ss, ww, RR, TT and ee are positive.
-/

open Real

namespace TheSecondVirialCoefficientOfA

/-- At fixed core diameter, well width and well depth, the temperature times the derivative of B₂ with respect to temperature equals b0s·gs·xs·exp(xs). -/
theorem second_virial_temperature_response (ss ww TT ee b0s gs xs : ℝ) (hss : 0 < ss) (hww : 0 < ww) (hTT : 0 < TT) (hee : 0 < ee)
    (eb0s : b0s = 2 * π * ss ^ 3 / 3) (egs : gs = (1 + ww) ^ 3 - 1) (exs : xs = ee / TT) :
    TT * deriv (fun TT ↦ 2 * π * ss ^ 3 / 3 - 2 * π * ss ^ 3 / 3 * ((1 + ww) ^ 3 - 1) * (exp (ee / TT) - 1)) TT = b0s * gs * xs * exp xs := by
  subst exs egs eb0s
  have hder : HasDerivAt (fun TT ↦ 2 * π * ss ^ 3 / 3 - 2 * π * ss ^ 3 / 3 * ((1 + ww) ^ 3 - 1) * (exp (ee / TT) - 1)) _ TT :=
    ((((hasDerivAt_const _ ee).fun_div (hasDerivAt_id' _) (by positivity)).exp.sub_const 1).const_mul (2 * π * ss ^ 3 / 3 * ((1 + ww) ^ 3 - 1))).const_sub (2 * π * ss ^ 3 / 3)
  rw [hder.deriv]
  field_simp
  ring

/-- For positive yy, the factor h(yy) = yy/(1 − exp(−yy)) has the derivative exp(−yy)·(exp(yy) − 1 − yy)/(1 − exp(−yy))². -/
theorem derivative_of_temperature_response_factor (yy : ℝ) (hyy : 0 < yy) (hne : 1 - exp (-yy) ≠ 0) (hne1 : (1 - exp (-yy)) ^ 2 ≠ 0) :
    deriv (fun yy ↦ yy / (1 - exp (-yy))) yy = exp (-yy) * (exp yy - 1 - yy) / (1 - exp (-yy)) ^ 2 := by
  have hder : HasDerivAt (fun yy ↦ yy / (1 - exp (-yy))) _ yy :=
    (hasDerivAt_id' _).fun_div ((hasDerivAt_id' _).fun_neg.exp.const_sub 1) hne
  rw [hder.deriv]
  simp only [Real.exp_add, Real.exp_sub, Real.exp_neg]
  field_simp

/-- With the well width written as RR/ss − 1, the square-well expression for B₂ equals (2π/3)·[ss³·exp(xs) − RR³·(exp(xs) − 1)]. -/
theorem second_virial_in_terms_of_outer_radius (ss TT ee RR xs : ℝ) (hss : 0 < ss) (hTT : 0 < TT) (hee : 0 < ee) (hRR : 0 < RR)
    (exs : xs = ee / TT) :
    2 * π * ss ^ 3 / 3 - 2 * π * ss ^ 3 / 3 * ((1 + (RR / ss - 1)) ^ 3 - 1) * (exp (ee / TT) - 1) = 2 * π / 3 * (ss ^ 3 * exp xs - RR ^ 3 * (exp xs - 1)) := by
  subst exs
  field_simp
  ring

end TheSecondVirialCoefficientOfA
